import Mathlib

/-!
# Motion of the boundaries of an amorphous layer with implantation dose

Ions enter a crystal uniformly through a fixed planar surface, and their damage adds without annealing or diffusion. Each ion leaves the same Gaussian depth profile of damage energy, with peak depth XX > 0 and width (standard deviation) ss > 0. The crystal is amorphous wherever the accumulated damage energy per volume reaches a fixed threshold. This first happens at the peak, at the threshold dose Φₘ.

For a dose Φ (ions per area), LL = ln(Φ/Φₘ), so LL > 0 means Φ > Φₘ. The threshold condition then gives the boundary depths x₊ = XX + ss·√(2·LL) and x₋ = XX − ss·√(2·LL), which the theorems take as given. The amorphous layer is the part of the interval between them that lies inside the target. The quantity √(2·LL) is the interval's half-width in units of ss. Derivatives are with respect to LL, at fixed XX and ss.
-/

open Real

namespace MotionOfTheBoundariesOfAn

/-- Above the threshold dose, the derivative of the deep boundary x₊ = XX + ss·√(2·LL) with respect to the logarithmic dose LL is ss/√(2·LL). -/
theorem deep_boundary_deriv_wrt_log_dose (XX ss LL : ℝ) (hXX : 0 < XX) (hss : 0 < ss) (hLL : 0 < LL) :
    deriv (fun LL ↦ XX + ss * √(2 * LL)) LL = ss / √(2 * LL) := by
  have hder : HasDerivAt (fun LL ↦ XX + ss * √(2 * LL)) _ LL :=
    ((((hasDerivAt_id' _).const_mul 2).sqrt (by positivity)).const_mul ss).const_add XX
  rw [hder.deriv]
  ring

/-- Above the threshold dose, the derivative of the shallow boundary x₋ = XX − ss·√(2·LL) with respect to the logarithmic dose LL is −ss/√(2·LL). -/
theorem shallow_boundary_deriv_wrt_log_dose (XX ss LL : ℝ) (hXX : 0 < XX) (hss : 0 < ss) (hLL : 0 < LL) :
    deriv (fun LL ↦ XX - ss * √(2 * LL)) LL = (-ss) / √(2 * LL) := by
  have hder : HasDerivAt (fun LL ↦ XX - ss * √(2 * LL)) _ LL :=
    ((((hasDerivAt_id' _).const_mul 2).sqrt (by positivity)).const_mul ss).const_sub XX
  rw [hder.deriv]
  ring

end MotionOfTheBoundariesOfAn
